import Mathlib

/-!
# Space charge and diffusion-to-drift ratio in a Mott–Gurney diode

In a space-charge-limited silicon diode, injected electrons are the only space charge. The steady profile is that of pure drift with constant mobility m and zero field at the cathode. The distance from the cathode is x, the permittivity is p, and J is the magnitude of the current density. The potential gradient at x is b·√x, also written Fs, with b = √(2J/(p·m)). The magnitude of the electron charge density is rho = p·b/(2√x). The elementary charge is qc, and kT is the thermal energy, Boltzmann constant times temperature. The diffusion current is evaluated on this drift-only profile, with the diffusion coefficient m·kT/qc from the Einstein relation.
-/

open Real

namespace SpaceChargeAndDiffusionToDrift

/-- The charge density magnitude rho equals the permittivity times the derivative of the potential gradient b·√x with respect to x. This is Poisson's equation for the drift-only profile. -/
theorem charge_density_eq_permittivity_mul_deriv_potential_gradient (x m p J b rho : ℝ) (hx : 0 < x) (hm : 0 < m) (hp : 0 < p) (hJ : 0 < J)
    (eb : b = √(2 * J / (p * m))) (erho : rho = p * b / (2 * √x)) :
    rho = p * deriv (fun x ↦ √(2 * J / (p * m)) * √x) x := by
  subst erho eb
  have hder : HasDerivAt (fun x ↦ √(2 * J / (p * m)) * √x) _ x :=
    ((hasDerivAt_id' _).sqrt (by positivity)).const_mul (√(2 * J / (p * m)))
  rw [hder.deriv]
  ring

/-- The ratio of the diffusion current to the drift current, in magnitude, equals kT/(3·qc·φ) at distance x from the cathode. Here φ = 2b(√x)³/3 is the potential at x relative to the cathode. -/
theorem diffusion_drift_ratio_eq_thermal_energy_div_three_charge_mul_potential (x m p J kT qc b Fs rho : ℝ) (hx : 0 < x) (hm : 0 < m) (hp : 0 < p) (hJ : 0 < J)
    (hkT : 0 < kT) (hqc : 0 < qc) (eb : b = √(2 * J / (p * m))) (eFs : Fs = b * √x)
    (erho : rho = p * b / (2 * √x)) :
    kT / qc * (-deriv (fun x ↦ p * √(2 * J / (p * m)) / (2 * √x)) x) / (rho * Fs) = kT / (3 * qc * (2 * b * (√x) ^ 3 / 3)) := by
  subst erho eFs eb
  have hder : HasDerivAt (fun x ↦ p * √(2 * J / (p * m)) / (2 * √x)) _ x :=
    (hasDerivAt_const _ (p * √(2 * J / (p * m)))).fun_div (((hasDerivAt_id' _).sqrt (by positivity)).const_mul 2) (by positivity)
  rw [hder.deriv]
  field_simp
  ring

end SpaceChargeAndDiffusionToDrift
